import Mathlib

/-!
# Maxwell slip at a wall and in tube flow

An ideal gas flows slowly and steadily along a wall at rest that has the temperature of the gas. A fraction sg of the molecules striking the wall leaves diffusely, with zero mean tangential velocity; the rest is reflected specularly. Following Maxwell, the incident molecules keep the velocity distribution of the nearby gas right up to the wall, to first order in the slip velocity uslip and the velocity gradient s = du/dy, with y the distance from the wall. The gas has viscosity mu, density rho and mean thermal speed cb.

In a long circular tube of radius b, G = −dp/dz is the pressure drop per unit length, r the distance from the axis and l the slip length. The mean free path is much smaller than b, and inertia is neglected. The axial velocity is G/(4 mu) · (b² − r² + 2 b l).
-/

open Real

namespace MaxwellSlipAtAWallAnd

/-- With the slip velocity uslip = ((2 − sg)/sg) · (2 mu/(rho cb)) · s, the tangential momentum that the wall receives per unit area and time equals the viscous stress mu · s. -/
theorem slip_velocity_balances_wall_stress (mu sg rho cb s uslip : ℝ) (hmu : 0 < mu) (hsg : 0 < sg) (hrho : 0 < rho) (hcb : 0 < cb)
    (hs : 0 < s) (euslip : uslip = (2 - sg) / sg * 2 * mu / (rho * cb) * s) :
    sg * (rho * cb * uslip / 4 + mu * s / 2) = mu * s := by
  subst euslip
  field_simp
  ring

/-- At the tube wall, r = b, the velocity given by the parabolic profile with slip equals −l times its derivative with respect to r. -/
theorem tube_profile_satisfies_slip_condition (b G mu l : ℝ) (hb : 0 < b) (hG : 0 < G) (hmu : 0 < mu) (hl : 0 < l) :
    G / (4 * mu) * (b ^ 2 - b ^ 2 + 2 * b * l) = (-l) * deriv (fun r ↦ G / (4 * mu) * (b ^ 2 - r ^ 2 + 2 * b * l)) b := by
  have hder : HasDerivAt (fun r ↦ G / (4 * mu) * (b ^ 2 - r ^ 2 + 2 * b * l)) _ b :=
    ((((hasDerivAt_id' _).fun_pow 2).const_sub (b ^ 2)).add_const (2 * b * l)).const_mul (G / (4 * mu))
  rw [hder.deriv]
  ring

end MaxwellSlipAtAWallAnd
